import Mathlib

/-!
# Variance identities for a fault classifier with estimated means

Faulty runs of an ion implanter are assigned to one of two fault classes from their sensor readings. In each class the readings are Gaussian, with a known common covariance, and coordinates are chosen in which this covariance is the identity. The unknown class means are replaced by the averages m₁ and m₂ of k training runs per class. All training runs and the run x to be classified are independent. The classifier uses the sign of w · (x − m), where w = m₁ − m₂ and m = (m₁ + m₂)/2.

In the theorems, k is the number of training runs per class, taken as a positive real number. The expression 1 + 1/(2k) is the variance of each component of x − m for a run of given class, and 2/k is the variance of each component of w.
-/

open Real

namespace VarianceIdentitiesForAFaultClassifier

/-- The variance of a component of x − m times the variance of a component of w equals (2k + 1)/k². -/
theorem product_of_component_variances (k : ℝ) (hk : 0 < k) :
    (1 + 1 / (2 * k)) * (2 / k) = (2 * k + 1) / k ^ 2 := by
  field_simp

/-- Half the variance of a component of x − m plus one eighth of the variance of a component of w equals (k + 1)/(2k). -/
theorem half_plus_eighth_of_component_variances (k : ℝ) (hk : 0 < k) :
    (1 + 1 / (2 * k)) / 2 + 2 / k / 8 = (k + 1) / (2 * k) := by
  field_simp
  ring

end VarianceIdentitiesForAFaultClassifier
